import Mathlib

/-!
# Energy dependence of the escape cone in a silicide Schottky detector

Photoexcited electrons or holes cross a flat interface from a free-electron metal (mass m, Fermi energy E_F) into an isotropic parabolic semiconductor band (mass m_s) over a barrier φ, conserving energy and parallel wave vector. Here mu = m_s/m. Eb is the energy of the receiving band edge above the bottom of the metal's band: E_F + φ for electrons, E_F − φ for holes. The variable x is the carrier's excitation energy minus φ, with excitation counted from the Fermi level, upward for electrons and downward for holes. With k and q the wave numbers in metal and semiconductor, u = q²/k² equals mu·x/(Eb + x) for electrons and mu·x/(Eb − x) for holes (physically x < Eb). For u < 1, u = sin²θ_c, where θ_c is the half-angle of the escape cone. The theorems differentiate these expressions with respect to x.
-/

open Real

namespace EnergyDependenceOfTheEscapeCone

/-- For positive x, Eb and mu, the derivative of the electron's escape-cone parameter u = mu·x/(Eb + x) with respect to the excess energy x is mu·Eb/(Eb + x)². -/
theorem electron_escape_cone_parameter_deriv (x Eb mu : ℝ) (hx : 0 < x) (hEb : 0 < Eb) (hmu : 0 < mu) :
    deriv (fun x ↦ mu * x / (Eb + x)) x = mu * Eb / (Eb + x) ^ 2 := by
  have hder : HasDerivAt (fun x ↦ mu * x / (Eb + x)) _ x :=
    ((hasDerivAt_id' _).const_mul mu).fun_div ((hasDerivAt_id' _).const_add Eb) (by positivity)
  rw [hder.deriv]
  ring

/-- For positive x, Eb and mu with x ≠ Eb, the derivative of the hole's escape-cone parameter u = mu·x/(Eb − x) with respect to the excess energy x is mu·Eb/(Eb − x)². -/
theorem hole_escape_cone_parameter_deriv (x Eb mu : ℝ) (hx : 0 < x) (hEb : 0 < Eb) (hmu : 0 < mu) (hne : Eb - x ≠ 0)
    (hne1 : (Eb - x) ^ 2 ≠ 0) :
    deriv (fun x ↦ mu * x / (Eb - x)) x = mu * Eb / (Eb - x) ^ 2 := by
  have hder : HasDerivAt (fun x ↦ mu * x / (Eb - x)) _ x :=
    ((hasDerivAt_id' _).const_mul mu).fun_div ((hasDerivAt_id' _).const_sub Eb) hne
  rw [hder.deriv]
  ring

end EnergyDependenceOfTheEscapeCone
